import Mathlib

/-!
# Partial pressures and conversion factors for TiCl₄ + 2 H₂ ⇌ Ti + 4 HCl

The reaction TiCl₄(g) + 2 H₂(g) ⇌ Ti(s) + 4 HCl(g) runs alone in an ideal gas mixture at constant temperature and total pressure p. Per mole of TiCl₄, the HCl-free feed holds r moles of H₂ and w moles of inert carrier, nf = 1 + r + w moles in all. The conversion x is the fraction of TiCl₄ turned into titanium; the gas then amounts to nf + x moles. At conversion x, pA, pB, pC and pI are the partial pressures of TiCl₄, H₂, HCl and carrier. In the feed, ys = 1/nf is the TiCl₄ mole fraction, and p0s and pHs are the TiCl₄ and H₂ partial pressures. All pressures are divided by the standard pressure; x, r, w and p are positive. The reaction quotient is 256·p0s³·x⁴/(pHs²·D(x)), where D(x) = (1−x)(1−2x/r)²(1+ys·x) describes chloride depletion, hydrogen depletion and gas expansion.
-/

open Real

namespace PartialPressuresAndConversionFactorsFor

/-- At conversion x, the partial pressures of TiCl₄, H₂, HCl and the carrier add up to the total pressure p. -/
theorem partial_pressures_sum_to_total_pressure (x r w p nf pA pB pC pI : ℝ) (hx : 0 < x) (hr : 0 < r) (hw : 0 < w) (hp : 0 < p)
    (enf : nf = 1 + r + w) (epA : pA = p * (1 - x) / (nf + x))
    (epB : pB = p * (r - 2 * x) / (nf + x)) (epC : pC = p * 4 * x / (nf + x))
    (epI : pI = p * w / (nf + x)) :
    pA + pB + pC + pI = p := by
  subst epI epC epB epA enf
  field_simp
  ring

/-- The TiCl₄ partial pressure at conversion x is its feed value p0s times the depletion factor 1 − x, divided by the expansion factor 1 + ys·x. -/
theorem ticl4_pressure_at_conversion (x r w p nf ys p0s pA : ℝ) (hx : 0 < x) (hr : 0 < r) (hw : 0 < w) (hp : 0 < p)
    (enf : nf = 1 + r + w) (eys : ys = 1 / nf) (ep0s : p0s = p * ys)
    (epA : pA = p * (1 - x) / (nf + x)) :
    pA = p0s * (1 - x) / (1 + ys * x) := by
  subst epA ep0s eys enf
  field_simp

/-- The H₂ partial pressure at conversion x is its feed value pHs times the depletion factor 1 − 2x/r, divided by the expansion factor 1 + ys·x. -/
theorem hydrogen_pressure_at_conversion (x r w p nf pB ys pHs : ℝ) (hx : 0 < x) (hr : 0 < r) (hw : 0 < w) (hp : 0 < p)
    (enf : nf = 1 + r + w) (epB : pB = p * (r - 2 * x) / (nf + x)) (eys : ys = 1 / nf)
    (epHs : pHs = p * r * ys) :
    pB = pHs * (1 - 2 * x / r) / (1 + ys * x) := by
  subst epHs eys epB enf
  field_simp

/-- The HCl partial pressure at conversion x is 4·p0s·x divided by the expansion factor 1 + ys·x. -/
theorem hcl_pressure_at_conversion (x r w p nf ys p0s pC : ℝ) (hx : 0 < x) (hr : 0 < r) (hw : 0 < w) (hp : 0 < p)
    (enf : nf = 1 + r + w) (eys : ys = 1 / nf) (ep0s : p0s = p * ys)
    (epC : pC = p * 4 * x / (nf + x)) :
    pC = 4 * p0s * x / (1 + ys * x) := by
  subst epC ep0s eys enf
  field_simp

/-- The product of the chloride depletion factor 1 − x and the linearized squared hydrogen depletion factor 1 − 4x/r exceeds its linear part 1 − (1 + 4/r)x by exactly 4x²/r. -/
theorem depletion_product_minus_linear_part (x r : ℝ) (hx : 0 < x) (hr : 0 < r) :
    (1 - x) * (1 - 4 * x / r) - (1 - (1 + 4 / r) * x) = 4 * x ^ 2 / r := by
  ring

/-- The derivative of D(x) = (1 − x)(1 − 2x/r)²(1 + ys·x) with respect to the conversion x, taken at x = 0, is −(1 + 4/r − ys). -/
theorem depletion_expansion_factor_slope_at_zero_conversion (r w nf ys : ℝ) (hr : 0 < r) (hw : 0 < w) (enf : nf = 1 + r + w) (eys : ys = 1 / nf) :
    deriv (fun x ↦ (1 - x) * (1 - 2 * x / r) ^ 2 * (1 + 1 / (1 + r + w) * x)) 0 = -(1 + 4 / r - ys) := by
  subst eys enf
  have hder : HasDerivAt (fun x ↦ (1 - x) * (1 - 2 * x / r) ^ 2 * (1 + 1 / (1 + r + w) * x)) _ 0 :=
    (((hasDerivAt_id' _).const_sub 1).fun_mul (((((hasDerivAt_id' _).const_mul 2).div_const r).const_sub 1).fun_pow 2)).fun_mul (((hasDerivAt_id' _).const_mul (1 / (1 + r + w))).const_add 1)
  rw [hder.deriv]
  ring

end PartialPressuresAndConversionFactorsFor
